import Mathlib

/-!
# Two calculus steps in the gain bound of a distributed amplifier

A uniform distributed amplifier couples a gate line to a drain line through identical lossy transistors. Each line is a chain of symmetric T sections (half inductance, shunt branch, half inductance) terminated in its image impedance (jX/2)·coth(γ/2), where X is a section's total series reactance and γ its complex propagation constant. The fraction of a section's entrance voltage that reaches its shunt node is 1 − tanh(γ/2). The symbol g stands in place of γ and is taken as a positive real number.

The symbol u is the total attenuation, in nepers, along a path that follows the gate line to one transistor and then the drain line to the load. This attenuation multiplies the amplitude by exp(−u). The product u·exp(−u) is used in bounding the gain.
-/

open Real

namespace TwoCalculusStepsInTheGain

/-- For real g > 0, the expression 1 − tanh(g/2) for the voltage fraction at the shunt node equals exp(−g/2)/cosh(g/2). -/
theorem one_sub_tanh_half_eq_exp_div_cosh (g : ℝ) (hg : 0 < g) :
    1 - tanh (g / 2) = exp ((-g) / 2) / cosh (g / 2) := by
  simp only [Real.sinh_eq, Real.cosh_eq, Real.tanh_eq_sinh_div_cosh]
  field_simp
  ring

/-- At any positive path attenuation u, the derivative of u·exp(−u) with respect to u is (1 − u)·exp(−u). -/
theorem deriv_attenuation_mul_exp_neg (u : ℝ) (hu : 0 < u) :
    deriv (fun u ↦ u * exp (-u)) u = (1 - u) * exp (-u) := by
  have hder : HasDerivAt (fun u ↦ u * exp (-u)) _ u :=
    (hasDerivAt_id' _).fun_mul (hasDerivAt_id' _).fun_neg.exp
  rw [hder.deriv]
  ring

end TwoCalculusStepsInTheGain
